import Mathlib

/-!
# Film stress and crack opening in a shear-spring model of channel cracking

A film of thickness h on a substrate carries a uniform tension s and is cut down to the interface by a channel crack. The film is modelled as an elastic membrane of plane-strain modulus M, resting on shear springs of stiffness k per unit area that are unloaded before cracking. Here x is the distance from the crack, and l = √(M·h/k) is the length over which the displacement decays. The theorems treat s, M and l as positive real numbers.

The displacement of the film caused by the crack is taken as given: u(x) = (s·l/M)·exp(−x/l). The stress remaining in the film is s + M·du/dx. The two crack faces move apart symmetrically, so the opening is 2·u(0).
-/

open Real

namespace FilmStressAndCrackOpeningIn

/-- For the displacement u(x) = (s·l/M)·exp(−x/l), the film stress s + M·du/dx at a distance x > 0 from the crack equals s·(1 − exp(−x/l)). -/
theorem film_stress_at_distance_from_crack (x s M l : ℝ) (hx : 0 < x) (hs : 0 < s) (hM : 0 < M) (hl : 0 < l) :
    s + M * deriv (fun x ↦ s * l / M * exp ((-x) / l)) x = s * (1 - exp ((-x) / l)) := by
  have hder : HasDerivAt (fun x ↦ s * l / M * exp ((-x) / l)) _ x :=
    ((hasDerivAt_id' _).fun_neg.div_const l).exp.const_mul (s * l / M)
  rw [hder.deriv]
  field_simp
  ring

/-- The crack opening, twice the displacement u at x = 0, equals 2·s·l/M. -/
theorem crack_opening_from_face_displacement (s M l : ℝ) (hs : 0 < s) (hM : 0 < M) (hl : 0 < l) :
    2 * (s * l / M * exp ((-0) / l)) = 2 * s * l / M := by
  simp
  ring

end FilmStressAndCrackOpeningIn
